import Mathlib

/-!
# Hydrocarbon chain growth with alkene readsorption in a wax-filled pore

Hydrocarbon chains grow on cobalt one carbon at a time and leave as alkanes or alkenes. Dissolved alkenes readsorb as growing chains of the same length or escape by diffusion through a cobalt-free, wax-filled pore section. The state is steady and all surface steps are first order.

In the pore section, xx is the distance from its inner end, Ld its length, Dd the alkene's diffusivity, and c0 the alkene concentration at the inner end; at the outer end it is zero.

b2, b3 and b4 are the rates of net termination (alkane formation plus alkene escape) divided by the rate of growth, at 2, 3 and 4 carbon atoms. Chains enter at 2.

u and v are the rate constants of alkane and alkene release from the metal, each divided by that of growth. kp is the rate constant of readsorption divided by that of escape.
-/

open Real

namespace HydrocarbonChainGrowthWithAlkeneReadsorption

/-- For an alkene concentration that falls linearly from c0 to zero over the length Ld, Fick's law gives the outward flux per unit area Dd·c0/Ld. -/
theorem outward_flux_of_linear_profile (xx Dd c0 Ld : ℝ) (hxx : 0 < xx) (hDd : 0 < Dd) (hc0 : 0 < c0) (hLd : 0 < Ld) :
    (-Dd) * deriv (fun xx ↦ c0 * (1 - xx / Ld)) xx = Dd * c0 / Ld := by
  have hder : HasDerivAt (fun xx ↦ c0 * (1 - xx / Ld)) _ xx :=
    (((hasDerivAt_id' _).div_const Ld).const_sub 1).const_mul c0
  rw [hder.deriv]
  ring

/-- The product yields at 2, 3 and 4 carbon atoms, per entering chain, add up to one minus the fraction of chains that grow beyond 4. -/
theorem yields_from_two_to_four_carbons_sum (b2 b3 b4 : ℝ) (hb2 : 0 < b2) (hb3 : 0 < b3) (hb4 : 0 < b4) :
    b2 / (1 + b2) + b3 / ((1 + b2) * (1 + b3)) + b4 / ((1 + b2) * (1 + b3) * (1 + b4)) = 1 - 1 / ((1 + b2) * (1 + b3) * (1 + b4)) := by
  field_simp
  ring

/-- The growth probability 1/(1 + u + v/(1 + kp)) is smaller than 1/(1 + u), its value without alkene escape, by v/((1 + kp)(1 + u)(1 + u + v/(1 + kp))). -/
theorem growth_probability_gap_to_no_escape_value (u v kp : ℝ) (hu : 0 < u) (hv : 0 < v) (hkp : 0 < kp) :
    1 / (1 + u) - 1 / (1 + u + v / (1 + kp)) = v / ((1 + kp) * (1 + u) * (1 + u + v / (1 + kp))) := by
  field_simp
  ring

end HydrocarbonChainGrowthWithAlkeneReadsorption
